import Mathlib

/-!
# Detailed balance at a trap level in a semiconductor

A trap level in a semiconductor exchanges electrons with the conduction band and holes with the valence band. The semiconductor is in non-degenerate thermal equilibrium at temperature T.

nis is the intrinsic carrier density. Eᵢ is the Fermi level at which the electron and hole densities both equal nis. vF = (E_F − Eᵢ)/kT is the reduced Fermi level, and vT = (Eₜ − Eᵢ)/kT is the reduced trap level, where Eₜ includes the degeneracy ratio of the two trap states. The equilibrium densities are nis·exp(vF) for electrons and nis·exp(−vF) for holes. f0 is the equilibrium probability that the trap holds its electron, given by 1/(1 + exp(vT − vF)).

When capture balances emission for each carrier, the left-hand sides of the theorems are the ratios of emission rate to capture coefficient.
-/

open Real

namespace DetailedBalanceAtATrapLevel

/-- The equilibrium electron density, multiplied by the ratio of the empty-trap to the filled-trap probability, equals nis·exp(vT). The Fermi level cancels. -/
theorem electron_emission_to_capture_ratio (nis vF vT f0 : ℝ) (hnis : 0 < nis) (ef0 : f0 = 1 / (1 + exp (vT - vF))) :
    nis * exp vF * (1 - f0) / f0 = nis * exp vT := by
  subst ef0
  simp only [Real.exp_add, Real.exp_sub, Real.exp_neg]
  field_simp
  ring

/-- The equilibrium hole density, multiplied by the ratio of the filled-trap to the empty-trap probability, equals nis·exp(−vT). The Fermi level cancels. -/
theorem hole_emission_to_capture_ratio (nis vF vT f0 : ℝ) (hnis : 0 < nis) (hne : 1 - f0 ≠ 0)
    (ef0 : f0 = 1 / (1 + exp (vT - vF))) :
    nis * exp (-vF) * f0 / (1 - f0) = nis * exp (-vT) := by
  subst ef0
  simp only [Real.exp_add, Real.exp_sub, Real.exp_neg]
  field_simp
  ring

end DetailedBalanceAtATrapLevel
